import Mathlib

/-!
# Orbital-motion-limited charging of a dust grain in a plasma

A spherical grain of radius ra absorbs collisionless Maxwellian electrons and singly charged positive ions. At distance r from its centre the potential is φ(r) = φₐ·(ra/r)·exp(−(r − ra)/ls), with surface value φₐ and screening length ls. A particle of mass ms arrives from infinity with speed vs, energy Es and impact parameter bs, conserving energy and angular momentum. In radial_kinetic_energy_of_orbit, Ds is its positive potential energy at r; elsewhere Ds is the well depth for an attracted particle, whose surface potential energy is −Ds. In orbital-motion-limited (OML) collection the limiting orbit grazes the surface.

With temperatures in energy units and elementary charge e, y = −eφₐ/Tₑ, ts = Tₑ/Tᵢ, and mus is mean ion speed divided by mean electron speed. For equal densities, the logarithm of the OML ion-to-electron collection rate ratio is F(y) = y + ln(1 + ts·y) + ln(mus).
-/

open Real

namespace OrbitalMotionLimitedChargingOfA

/-- For the screened potential, the logarithm of r²φ(r)/(ra²φₐ) has derivative 1/r − 1/ls with respect to r. -/
theorem deriv_log_r_squared_times_screened_potential (r ra ls : ℝ) (hr : 0 < r) (hra : 0 < ra) (hls : 0 < ls) :
    deriv (fun r ↦ log (r ^ 2 * (ra / r) * exp ((-(r - ra)) / ls) / ra ^ 2)) r = 1 / r - 1 / ls := by
  have hder : HasDerivAt (fun r ↦ log (r ^ 2 * (ra / r) * exp ((-(r - ra)) / ls) / ra ^ 2)) _ r :=
    (((((hasDerivAt_id' _).fun_pow 2).fun_mul ((hasDerivAt_const _ ra).fun_div (hasDerivAt_id' _) (by positivity))).fun_mul (((hasDerivAt_id' _).sub_const ra).fun_neg.div_const ls).exp).div_const (ra ^ 2)).log (by positivity)
  rw [hder.deriv]
  field_simp
  ring

/-- The total energy E = ms·vs²/2, less the centrifugal energy for angular momentum ms·vs·bs and the potential energy Ds, equals (r²(E − Ds) − E·bs²)/r². -/
theorem radial_kinetic_energy_of_orbit (r vs ms Ds bs : ℝ) (hr : 0 < r) (hvs : 0 < vs) (hms : 0 < ms) (hDs : 0 < Ds)
    (hbs : 0 < bs) :
    ms * vs ^ 2 / 2 - (ms * vs * bs) ^ 2 / (2 * ms * r ^ 2) - Ds = (r ^ 2 * (ms * vs ^ 2 / 2 - Ds) - ms * vs ^ 2 / 2 * bs ^ 2) / r ^ 2 := by
  field_simp
  ring

/-- For an attracted particle with squared impact parameter ra²(1 + Ds/Es), the radial kinetic energy at the grain surface is zero. -/
theorem radial_kinetic_energy_vanishes_at_surface_for_oml_impact_parameter (ra Ds Es : ℝ) (hra : 0 < ra) (hDs : 0 < Ds) (hEs : 0 < Es) :
    Es - Es * ra ^ 2 * (1 + Ds / Es) / ra ^ 2 + Ds = 0 := by
  field_simp
  ring

/-- For ls² ≠ ra², the energy E = ra²·Ds/(ls² − ra²) satisfies ls²·E = ra²(E + Ds). -/
theorem oml_threshold_energy_solves_bound_equation (ra ls Ds : ℝ) (hra : 0 < ra) (hls : 0 < ls) (hDs : 0 < Ds) (hne : ls ^ 2 - ra ^ 2 ≠ 0) :
    ls ^ 2 * (ra ^ 2 * Ds / (ls ^ 2 - ra ^ 2)) = ra ^ 2 * (ra ^ 2 * Ds / (ls ^ 2 - ra ^ 2) + Ds) := by
  field_simp
  ring

/-- For y > 0, the logarithm F(y) of the ratio of the OML ion collection rate to the electron collection rate has derivative 1 + ts/(1 + ts·y) with respect to y. -/
theorem deriv_log_ion_to_electron_rate_ratio (y ts mus : ℝ) (hy : 0 < y) (hts : 0 < ts) (hmus : 0 < mus) :
    deriv (fun y ↦ y + log (1 + ts * y) + log mus) y = 1 + ts / (1 + ts * y) := by
  have hder : HasDerivAt (fun y ↦ y + log (1 + ts * y) + log mus) _ y :=
    ((hasDerivAt_id' _).fun_add ((((hasDerivAt_id' _).const_mul ts).const_add 1).log (by positivity))).add_const (log mus)
  rw [hder.deriv]
  ring

end OrbitalMotionLimitedChargingOfA
